import Mathlib

/-!
# Ions in a frozen charged matrix: replica Ornstein–Zernike equations and the inferred ion density

An electrolyte (index 1) fills a frozen charged matrix (index 0), described by replica-symmetric Ornstein–Zernike equations with s → 0 fluid replicas. The first two theorems use scalar Fourier-space quantities, with densities and direct correlations assumed positive. r0 and r1 are the matrix and fluid densities; c00, c10, cc and cb are the matrix–matrix, fluid–matrix, connected and blocked direct correlations; h00, h10 and hc are the corresponding total correlations. dd stands for r1 + r1²·hc. Explicit factors 0 are s.

In the last theorem, the point-ion mean spherical approximation gives the connected charge structure factor xs = k²/(k² + 4πℓN), with ℓ the solution's Bjerrum length. Here ks is the wavenumber k, b1 is 4πℓ, and fs is the mobile-ion density N inferred from xs.
-/

open Real

namespace IonsInAFrozenChargedMatrix

/-- With h00 = c00/(1 − r0·c00) and nonzero denominators, the s = 0 expression h10 = c10/[r0·r1·(1/r0 − c00)(1/r1 − cc)] satisfies the fluid–matrix Ornstein–Zernike equation h10 = c10 + r0·c10·h00 + r1·cc·h10. -/
theorem fluid_matrix_correlation_solves_ornstein_zernike (r0 r1 c00 c10 cc cb h00 h10 : ℝ) (hr0 : 0 < r0) (hr1 : 0 < r1) (hc00 : 0 < c00)
    (hc10 : 0 < c10) (hcc : 0 < cc) (hcb : 0 < cb) (hne : 1 - r0 * c00 ≠ 0)
    (hne1 : (1 / r0 - c00) * (1 / r1 - cc - 0 * cb) - 0 * c10 ^ 2 ≠ 0)
    (eh00 : h00 = c00 / (1 - r0 * c00))
    (eh10 : h10 = c10 / ((1 / r0 - c00) * (1 / r1 - cc - 0 * cb) - 0 * c10 ^ 2) / (r0 * r1)) :
    h10 = c10 + r0 * c10 * h00 + r1 * cc * h10 := by
  subst eh10 eh00
  grind

/-- With dd = 1/(1/r1 − cc) and a nonzero denominator, the connected total correlation hc = (dd − r1)/r1² satisfies the connected Ornstein–Zernike equation hc = cc + r1·cc·hc. -/
theorem connected_correlation_solves_ornstein_zernike (r1 cc dd hc : ℝ) (hr1 : 0 < r1) (hcc : 0 < cc) (hne : 1 / r1 - cc ≠ 0)
    (edd : dd = 1 / (1 / r1 - cc)) (ehc : hc = (dd - r1) / r1 ^ 2) :
    hc = cc + r1 * cc * hc := by
  subst ehc edd
  grind

/-- At fixed wavenumber and Bjerrum length, and for positive xs ≠ 1, the derivative of the inferred ion density N = k²(1 − xs)/(4πℓ·xs) with respect to the connected structure factor xs, divided by N, equals −1/[xs(1 − xs)]. -/
theorem log_derivative_of_ion_density_in_structure_factor (xs b1 ks fs : ℝ) (hxs : 0 < xs) (hb1 : 0 < b1) (hks : 0 < ks) (hne : fs ≠ 0)
    (hne1 : xs * (1 - xs) ≠ 0) (efs : fs = ks ^ 2 * (1 - xs) / (b1 * xs)) :
    deriv (fun xs ↦ ks ^ 2 * (1 - xs) / (b1 * xs)) xs / fs = (-1) / (xs * (1 - xs)) := by
  subst efs
  have hder : HasDerivAt (fun xs ↦ ks ^ 2 * (1 - xs) / (b1 * xs)) _ xs :=
    (((hasDerivAt_id' _).const_sub 1).const_mul (ks ^ 2)).fun_div ((hasDerivAt_id' _).const_mul b1) (by positivity)
  rw [hder.deriv]
  field_simp
  ring

end IonsInAFrozenChargedMatrix
